import Mathlib

/-!
# Site blocking by hydrogen in silane adsorption on Si(100)

Silane adsorbs on Si(100) in the rate-limiting step SiH₄ + 2* → SiH₃* + H*, described by transition-state theory. Adsorbates hold one site * each, do not interact, and are in quasi-equilibrium with H₂ gas and bulk silicon. In units of k_BT, xH and xS are minus the free energies of H* and SiH₃* relative to an empty site, uH and uS their reservoir chemical potentials, gts the transition state's free energy relative to two empty sites, and mA silane's chemical potential. fH and fS are the coverages, f0 and y0 the free-site fraction, z its inverse. In units of k_BT/h, kf and kr are the forward and reverse rate constants, and net is the net rate per site pair. q is ln(p/p°), with p the H₂ pressure; a and b are fH/f0 and fS/f0 at the standard pressure p°.
-/

open Real

namespace SiteBlockingByHydrogenInSilane

/-- The derivative of the logarithm of the free-site fraction with respect to xH is minus the hydrogen coverage. -/
theorem deriv_log_free_sites_eq_neg_hydrogen_coverage (xH xS uH uS z fH : ℝ) (ez : z = 1 + exp (xH + uH) + exp (xS + uS))
    (efH : fH = exp (xH + uH) / z) :
    deriv (fun xH ↦ log (1 / (1 + exp (xH + uH) + exp (xS + uS)))) xH = -fH := by
  subst efH ez
  have hder : HasDerivAt (fun xH ↦ log (1 / (1 + exp (xH + uH) + exp (xS + uS)))) _ xH :=
    ((hasDerivAt_const _ 1).fun_div ((((hasDerivAt_id' _).add_const uH).exp.const_add 1).add_const (exp (xS + uS))) (by positivity)).log (by positivity)
  rw [hder.deriv]
  field_simp
  ring

/-- The net rate of silane adsorption is the square of the free-site fraction times a factor that does not contain the free energies of adsorbed H and SiH₃. -/
theorem net_rate_eq_prefactor_mul_free_sites_sq (xH xS uH uS gts mA z f0 fH fS kf kr net : ℝ)
    (ez : z = 1 + exp (xH + uH) + exp (xS + uS)) (ef0 : f0 = 1 / z)
    (efH : fH = exp (xH + uH) / z) (efS : fS = exp (xS + uS) / z)
    (ekf : kf = exp (-(gts - mA))) (ekr : kr = exp (-(gts + xH + xS)))
    (enet : net = kf * f0 ^ 2 - kr * fS * fH) :
    net = exp (-gts) * (exp mA - exp (uH + uS)) * f0 ^ 2 := by
  subst enet ekr ekf efS efH ef0 ez
  simp only [Real.exp_add, Real.exp_sub, Real.exp_neg]
  field_simp

/-- The derivative of the hydrogen coverage with respect to xH is the coverage times one minus the coverage. -/
theorem deriv_hydrogen_coverage_eq_coverage_mul_one_sub (xH xS uH uS z fH : ℝ) (ez : z = 1 + exp (xH + uH) + exp (xS + uS))
    (efH : fH = exp (xH + uH) / z) :
    deriv (fun xH ↦ exp (xH + uH) / (1 + exp (xH + uH) + exp (xS + uS))) xH = fH * (1 - fH) := by
  subst efH ez
  have hder : HasDerivAt (fun xH ↦ exp (xH + uH) / (1 + exp (xH + uH) + exp (xS + uS))) _ xH :=
    ((hasDerivAt_id' _).add_const uH).exp.fun_div ((((hasDerivAt_id' _).add_const uH).exp.const_add 1).add_const (exp (xS + uS))) (by positivity)
  rw [hder.deriv]
  field_simp

/-- The derivative of the logarithm of the squared free-site fraction with respect to the logarithm of the H₂ pressure is minus the sum of the H coverage and three times the SiH₃ coverage. -/
theorem deriv_log_free_sites_sq_wrt_log_hydrogen_pressure (q a b y0 : ℝ) (ha : 0 < a) (hb : 0 < b)
    (ey0 : y0 = 1 / (1 + a * exp (q / 2) + b * exp (3 * q / 2))) :
    deriv (fun q ↦ log ((1 / (1 + a * exp (q / 2) + b * exp (3 * q / 2))) ^ 2)) q = (-(a * exp (q / 2) + 3 * b * exp (3 * q / 2))) * y0 := by
  subst ey0
  have hder : HasDerivAt (fun q ↦ log ((1 / (1 + a * exp (q / 2) + b * exp (3 * q / 2))) ^ 2)) _ q :=
    (((hasDerivAt_const _ 1).fun_div (((((hasDerivAt_id' _).div_const 2).exp.const_mul a).const_add 1).fun_add ((((hasDerivAt_id' _).const_mul 3).div_const 2).exp.const_mul b)) (by positivity)).fun_pow 2).log (by positivity)
  rw [hder.deriv]
  grind

end SiteBlockingByHydrogenInSilane
